import Mathlib

/-!
# The first-order Mott transition line in dynamical mean-field theory

In the half-filled Hubbard model in dynamical mean-field theory, a Fermi-liquid metal with quasiparticle weight Z competes with a Mott insulator of free spins. V is the repulsion, W the half bandwidth, En the thermal energy kT, and t = En/W; w is the value of V/W where the metal joins the insulator at T = 0, and y = w − V/W. Differences are metal minus insulator, per site. The zero-temperature energy difference, in units of W, is assumed to be −AA·y·Z + BB·Z²/2. Put q = BB·Z/AA, aa = AA²/BB, gg = 4π·BB/(3·AA). In units of k, the insulator's entropy is LL (physically ln 2) and the metal's is s = gg·t/q. The free-energy difference, in units of W, is the local minimum in q of

ψ = −aa·y·q + aa·q²/2 + LL·t − gg·t²/(2q).

On the transition line this minimum is zero.
-/

open Real

namespace TheFirstOrderMottTransitionLine

/-- Substituting Z = AA·q/BB turns the zero-temperature energy difference −AA·y·Z + BB·Z²/2 into −(AA²/BB)·y·q + (AA²/BB)·q²/2. -/
theorem energy_difference_in_rescaled_weight (q y AA BB : ℝ) (hq : 0 < q) (hy : 0 < y) (hAA : 0 < AA) (hBB : 0 < BB) :
    (-AA) * y * (AA * q / BB) + BB * (AA * q / BB) ^ 2 / 2 = (-(AA ^ 2 / BB)) * y * q + AA ^ 2 / BB * q ^ 2 / 2 := by
  field_simp

/-- At fixed q and t, −∂ψ/∂y = aa·q. This is the expression for the difference in double occupancy between metal and insulator. -/
theorem double_occupancy_difference_from_free_energy (aa gg LL q y t : ℝ) (haa : 0 < aa) (hgg : 0 < gg) (hLL : 0 < LL) (hq : 0 < q)
    (hy : 0 < y) (ht : 0 < t) :
    -deriv (fun y ↦ (-aa) * y * q + aa * q ^ 2 / 2 + LL * t - gg * t ^ 2 / (2 * q)) y = aa * q := by
  have hder : HasDerivAt (fun y ↦ (-aa) * y * q + aa * q ^ 2 / 2 + LL * t - gg * t ^ 2 / (2 * q)) _ y :=
    (((((hasDerivAt_id' _).const_mul (-aa)).mul_const q).add_const (aa * q ^ 2 / 2)).add_const (LL * t)).sub_const (gg * t ^ 2 / (2 * q))
  rw [hder.deriv]
  ring

/-- At fixed q and y, −∂ψ/∂t = gg·t/q − LL, the entropy of the metal less that of the free spins, in units of k. -/
theorem entropy_difference_from_free_energy (aa gg LL q y t : ℝ) (haa : 0 < aa) (hgg : 0 < gg) (hLL : 0 < LL) (hq : 0 < q)
    (hy : 0 < y) (ht : 0 < t) :
    -deriv (fun t ↦ (-aa) * y * q + aa * q ^ 2 / 2 + LL * t - gg * t ^ 2 / (2 * q)) t = gg * t / q - LL := by
  have hder : HasDerivAt (fun t ↦ (-aa) * y * q + aa * q ^ 2 / 2 + LL * t - gg * t ^ 2 / (2 * q)) _ t :=
    (((hasDerivAt_id' _).const_mul LL).const_add ((-aa) * y * q + aa * q ^ 2 / 2)).fun_sub ((((hasDerivAt_id' _).fun_pow 2).const_mul gg).div_const (2 * q))
  rw [hder.deriv]
  ring

/-- The square-root law y₀ = √(2·LL·t/aa) satisfies dy₀/dt = LL/(aa·y₀) for t > 0, the low-temperature form of the Clausius–Clapeyron equation. -/
theorem square_root_law_solves_low_temperature_slope_equation (aa LL t : ℝ) (haa : 0 < aa) (hLL : 0 < LL) (ht : 0 < t) :
    deriv (fun t ↦ √(2 * LL * t / aa)) t = LL / (aa * √(2 * LL * t / aa)) := by
  have hder : HasDerivAt (fun t ↦ √(2 * LL * t / aa)) _ t :=
    (((hasDerivAt_id' _).const_mul (2 * LL)).div_const aa).sqrt (by positivity)
  rw [hder.deriv]
  ring

/-- Inserting the stationarity condition y = q + gg·t²/(2·aa·q²) into ψ gives LL·t − aa·q²/2 − gg·t²/q. -/
theorem free_energy_difference_at_stationary_point (aa gg LL q t : ℝ) (haa : 0 < aa) (hgg : 0 < gg) (hLL : 0 < LL) (hq : 0 < q) (ht : 0 < t) :
    (-aa) * (q + gg * t ^ 2 / (2 * aa * q ^ 2)) * q + aa * q ^ 2 / 2 + LL * t - gg * t ^ 2 / (2 * q) = LL * t - aa * q ^ 2 / 2 - gg * t ^ 2 / q := by
  field_simp
  ring

/-- For q = 2s(LL − s)/(aa·gg), assumed nonzero, and t = 2s²(LL − s)/(aa·gg²), one has aa·q²/2 + gg·t²/q = LL·t. This is the condition that the stationary value of ψ be zero. -/
theorem parametric_line_has_zero_free_energy_difference (aa gg LL s : ℝ) (haa : 0 < aa) (hgg : 0 < gg) (hLL : 0 < LL) (hs : 0 < s)
    (hne : 2 * s * (LL - s) / (aa * gg) ≠ 0) :
    aa * (2 * s * (LL - s) / (aa * gg)) ^ 2 / 2 + gg * (2 * s ^ 2 * (LL - s) / (aa * gg ^ 2)) ^ 2 / (2 * s * (LL - s) / (aa * gg)) = LL * 2 * s ^ 2 * (LL - s) / (aa * gg ^ 2) := by
  field_simp
  ring

/-- The position y = s(4·LL − 3s)/(2·aa·gg) of the transition line, parametrised by the metal's entropy s, has the derivative dy/ds = (2·LL − 3s)/(aa·gg). -/
theorem line_position_derivative_in_metal_entropy (aa gg LL s : ℝ) (haa : 0 < aa) (hgg : 0 < gg) (hLL : 0 < LL) (hs : 0 < s) :
    deriv (fun s ↦ s * (4 * LL - 3 * s) / (2 * aa * gg)) s = (2 * LL - 3 * s) / (aa * gg) := by
  have hder : HasDerivAt (fun s ↦ s * (4 * LL - 3 * s) / (2 * aa * gg)) _ s :=
    ((hasDerivAt_id' _).fun_mul (((hasDerivAt_id' _).const_mul 3).const_sub (4 * LL))).div_const (2 * aa * gg)
  rw [hder.deriv]
  ring

/-- The reduced temperature t = 2s²(LL − s)/(aa·gg²) on the transition line has the derivative dt/ds = 2s(2·LL − 3s)/(aa·gg²). -/
theorem line_temperature_derivative_in_metal_entropy (aa gg LL s : ℝ) (haa : 0 < aa) (hgg : 0 < gg) (hLL : 0 < LL) (hs : 0 < s) :
    deriv (fun s ↦ 2 * s ^ 2 * (LL - s) / (aa * gg ^ 2)) s = 2 * s * (2 * LL - 3 * s) / (aa * gg ^ 2) := by
  have hder : HasDerivAt (fun s ↦ 2 * s ^ 2 * (LL - s) / (aa * gg ^ 2)) _ s :=
    ((((hasDerivAt_id' _).fun_pow 2).const_mul 2).fun_mul ((hasDerivAt_id' _).const_sub LL)).div_const (aa * gg ^ 2)
  rw [hder.deriv]
  ring

/-- With q = 2s(LL − s)/(aa·gg), assumed nonzero, the Clausius–Clapeyron ratio (LL − s)/(aa·q) for the slope dy/dt equals gg/(2s). -/
theorem clausius_clapeyron_ratio_on_line (aa gg LL s : ℝ) (haa : 0 < aa) (hgg : 0 < gg) (hLL : 0 < LL) (hs : 0 < s)
    (hne : aa * (2 * s * (LL - s) / (aa * gg)) ≠ 0) :
    (LL - s) / (aa * (2 * s * (LL - s) / (aa * gg))) = gg / (2 * s) := by
  grind

/-- At t = 2s²(LL − s)/(aa·gg²), the square 2·LL·t/aa of the square-root law equals (2·LL·s/(aa·gg))²·(1 − s/LL). -/
theorem square_root_law_squared_in_metal_entropy (aa gg LL s : ℝ) (haa : 0 < aa) (hgg : 0 < gg) (hLL : 0 < LL) (hs : 0 < s) :
    (2 * LL * s / (aa * gg)) ^ 2 * (1 - s / LL) = 2 * LL / aa * 2 * s ^ 2 * (LL - s) / (aa * gg ^ 2) := by
  field_simp

/-- For Δf = W·ψ with y = w − V/W and t = En/W, the derivative with respect to the half bandwidth at fixed q, V and En obeys W·∂Δf/∂W = Δf − V·aa·q + En·(gg·En/(W·q) − LL). Here aa·q is the difference in double occupancy, and the last bracket is the entropy difference in units of k. -/
theorem bandwidth_derivative_of_free_energy_difference (aa gg LL q w V W En : ℝ) (haa : 0 < aa) (hgg : 0 < gg) (hLL : 0 < LL) (hq : 0 < q)
    (hw : 0 < w) (hV : 0 < V) (hW : 0 < W) (hEn : 0 < En) :
    W * deriv (fun W ↦ W * ((-aa) * (w - V / W) * q + aa * q ^ 2 / 2 + LL * En / W - gg * (En / W) ^ 2 / (2 * q))) W = W * ((-aa) * (w - V / W) * q + aa * q ^ 2 / 2 + LL * En / W - gg * (En / W) ^ 2 / (2 * q)) - V * aa * q + En * (gg * En / (W * q) - LL) := by
  have hder : HasDerivAt (fun W ↦ W * ((-aa) * (w - V / W) * q + aa * q ^ 2 / 2 + LL * En / W - gg * (En / W) ^ 2 / (2 * q))) _ W :=
    (hasDerivAt_id' _).fun_mul ((((((((hasDerivAt_const _ V).fun_div (hasDerivAt_id' _) (by positivity)).const_sub w).const_mul (-aa)).mul_const q).add_const (aa * q ^ 2 / 2)).fun_add ((hasDerivAt_const _ (LL * En)).fun_div (hasDerivAt_id' _) (by positivity))).fun_sub (((((hasDerivAt_const _ En).fun_div (hasDerivAt_id' _) (by positivity)).fun_pow 2).const_mul gg).div_const (2 * q)))
  rw [hder.deriv]
  grind

end TheFirstOrderMottTransitionLine
